import Mathlib

/-!
# Pressure exponent of the growth-rate plateau in silicon oxidation with silicon emission

Silicon oxidises in O₂ at partial pressure p, forming a planar oxide of thickness Xs; x is the distance from the interface. Growth at rate R emits silicon with flux Js = νNR (ν atoms per SiO₂ unit, N units per volume). This silicon diffuses with coefficient Ds and is oxidised with rate constant κ = ks·p. Its concentration c(x) is steady, with decay length Ls = √(Ds/κ), and the outer surface is a perfect sink. It hinders growth: R = R₀(1 − c(0)/cₛ), with unhindered rate R₀ = r0·p and saturation concentration cₛ. For Xs ≫ Ls the rate reaches the plateau R₀/(1+β), with hindrance parameter β = g·R₀/√(Ds·κ) and g = νN/cₛ. Ds, g, ks and r0 are pressure-independent. In plateau_rate_pressure_exponent, b is the constant β/√p; in pressure_exponent_two_forms_agree, b is β itself.
-/

open Real

namespace PressureExponentOfTheGrowthRate

/-- For the profile c(x) = (Js·Ls/Ds)·sinh((Xs − x)/Ls)/cosh(Xs/Ls), the diffusive flux −Ds·c′(0) at the interface equals the emitted flux Js. -/
theorem silicon_profile_interface_flux (Xs Ls Ds Js : ℝ) (hXs : 0 < Xs) (hLs : 0 < Ls) (hDs : 0 < Ds) (hJs : 0 < Js) :
    (-Ds) * deriv (fun x ↦ Js * Ls / Ds * sinh ((Xs - x) / Ls) / cosh (Xs / Ls)) 0 = Js := by
  have hder : HasDerivAt (fun x ↦ Js * Ls / Ds * sinh ((Xs - x) / Ls) / cosh (Xs / Ls)) _ 0 :=
    ((((hasDerivAt_id' _).const_sub Xs).div_const Ls).sinh.const_mul (Js * Ls / Ds)).div_const (cosh (Xs / Ls))
  rw [hder.deriv]
  field_simp
  ring

/-- The same silicon profile is zero at the outer surface x = Xs. -/
theorem silicon_profile_vanishes_at_outer_surface (Xs Ls Ds Js : ℝ) (hXs : 0 < Xs) (hLs : 0 < Ls) (hDs : 0 < Ds) (hJs : 0 < Js) :
    Js * Ls / Ds * sinh ((Xs - Xs) / Ls) / cosh (Xs / Ls) = 0 := by
  norm_num

/-- The hindrance parameter β = g·r0·p/√(Ds·ks·p) has the pressure exponent p·d(ln β)/dp = 1/2. -/
theorem hindrance_parameter_pressure_exponent_half (Ds ks p r0 g : ℝ) (hDs : 0 < Ds) (hks : 0 < ks) (hp : 0 < p) (hr0 : 0 < r0) (hg : 0 < g) :
    p * deriv (fun p ↦ log (g * r0 * p / √(Ds * ks * p))) p = 1 / 2 := by
  have hder : HasDerivAt (fun p ↦ log (g * r0 * p / √(Ds * ks * p))) _ p :=
    (((hasDerivAt_id' _).const_mul (g * r0)).fun_div (((hasDerivAt_id' _).const_mul (Ds * ks)).sqrt (by positivity)) (by positivity)).log (by positivity)
  rw [hder.deriv]
  field_simp
  rw [Real.sq_sqrt (by positivity)]
  ring

/-- The plateau rate Rₚ = r0·p/(1 + β), with β = b·√p, has the local pressure exponent p·d(ln Rₚ)/dp = (2 + β)/(2(1 + β)). -/
theorem plateau_rate_pressure_exponent (b p r0 : ℝ) (hb : 0 < b) (hp : 0 < p) (hr0 : 0 < r0) :
    p * deriv (fun p ↦ log (r0 * p / (1 + b * √p))) p = (2 + b * √p) / (2 * (1 + b * √p)) := by
  have hder : HasDerivAt (fun p ↦ log (r0 * p / (1 + b * √p))) _ p :=
    (((hasDerivAt_id' _).const_mul r0).fun_div ((((hasDerivAt_id' _).sqrt (by positivity)).const_mul b).const_add 1) (by positivity)).log (by positivity)
  rw [hder.deriv]
  grind

/-- For a positive hindrance parameter b = β, the two expressions 1 − β/(2(1 + β)) and (2 + β)/(2(1 + β)) for the plateau's pressure exponent are equal. -/
theorem pressure_exponent_two_forms_agree (b : ℝ) (hb : 0 < b) :
    1 - b / (2 * (1 + b)) = (2 + b) / (2 * (1 + b)) := by
  field_simp
  ring

end PressureExponentOfTheGrowthRate
